import Mathlib

/-!
# Angular tolerance of second-harmonic generation in a uniaxial crystal

Two ordinary fundamental waves produce an extraordinary harmonic in a lossless uniaxial crystal. The waves are plane, the fundamental is undepleted, and the path length ell stays fixed as the internal angle θ to the optic axis varies. The wave-number mismatch Δk (harmonic minus twice fundamental) vanishes at the matching angle and is approximated near it by its first nonvanishing Taylor term in θ. The efficiency is at least half its maximum when |Δk| ≤ qq/ell, so qq is half the full width in Δk·ell. The vacuum wavelength of the fundamental is lm, and nb is the harmonic's refractive index at the matching angle, which is the principal extraordinary index nₑ when θ = 90°. Bb is |1/nₑ² − 1/nₒ²|, with both principal indices taken at the harmonic frequency, and sn is |sin 2θ| at the matching angle.
-/

open Real

namespace AngularToleranceOfSecondHarmonicGeneration

/-- For critical matching, the full angular width at half maximum, 2·qq/(ell·|dΔk/dθ|) with the derivative written out, equals qq·lm/(π·ell·nb³·Bb·sn). -/
theorem critical_angular_width_eq (ell nb qq lm Bb sn : ℝ) (hell : 0 < ell) (hnb : 0 < nb) (hqq : 0 < qq) (hlm : 0 < lm)
    (hBb : 0 < Bb) (hsn : 0 < sn) :
    2 * qq / (ell * (4 * π / lm) * nb ^ 3 / 2 * Bb * sn) = qq * lm / (π * ell * nb ^ 3 * Bb * sn) := by
  field_simp
  ring

/-- For noncritical matching at θ = 90°, the full angular width at half maximum, 2·√(2·qq/(ell·|d²Δk/dθ²|)) with the derivative written out, equals 2·√(qq·lm/(2π·ell·nb³·Bb)). -/
theorem noncritical_angular_width_eq (ell nb qq lm Bb : ℝ) (hell : 0 < ell) (hnb : 0 < nb) (hqq : 0 < qq) (hlm : 0 < lm)
    (hBb : 0 < Bb) :
    2 * √(2 * qq / (ell * (4 * π / lm) * nb ^ 3 * Bb)) = 2 * √(qq * lm / (2 * π * ell * nb ^ 3 * Bb)) := by
  field_simp
  ring

end AngularToleranceOfSecondHarmonicGeneration
